import Mathlib

/-!
# Electrophoresis of a highly charged sphere with a thin double layer

A rigid insulating sphere of radius a and zeta potential ζ > 0 sits in a symmetric z:z electrolyte under a weak, uniform, steady field E. The ions are point-like, the equilibrium double layer obeys the Poisson–Boltzmann equation, and the flow is creeping. The results are of leading order for κa → ∞ and y → ∞ at fixed Du, where 1/κ is the Debye length.

The symbol y is the scaled zeta potential zeζ/(kT). Du = (1 + m) exp(y/2)/(κa) measures counterion transport along the surface, with m = 2ε(kT/(ze))²/(ηD), permittivity ε, viscosity η and counterion diffusivity D. The function log is the natural logarithm. Position outside the layer is given by the distance r from the sphere's centre and the angle θ from the field direction.
-/

open Real

namespace ElectrophoresisOfAHighlyChargedSphere

/-- Half the difference between the counterion dipole coefficient (1 − 4Du)/(2 + 4Du) and the coion dipole coefficient 1/2 equals −3Du/(2(1 + 2Du)). This is the factor multiplying (zeE/(kT)) a³ cos θ/r² in the relative change of salt density outside the layer. -/
theorem salt_polarisation_coefficient (Du : ℝ) (hDu : 0 < Du) :
    ((1 - 4 * Du) / (2 + 4 * Du) - 1 / 2) / 2 = (-3) * Du / (2 * (1 + 2 * Du)) := by
  field_simp
  ring

/-- The electrophoretic mobility in units of εkT/(zeη), written as the sum of a counterion term and a coion term, equals (y + 4 Du ln 2)/(1 + 2Du). -/
theorem reduced_mobility_over_common_denominator (y Du : ℝ) (hy : 0 < y) (hDu : 0 < Du) :
    2 * ((y / 2 - log 2) / (1 + 2 * Du) + log 2) = (y + 4 * Du * log 2) / (1 + 2 * Du) := by
  field_simp
  ring

end ElectrophoresisOfAHighlyChargedSphere
